import Mathlib

/-!
# Reactant flux in a spherical etch cavity

Fluorine atoms enter a cavity in germanium through a hole in a mask of zero thickness. The cavity is a sphere lacking one cap, and the hole coincides with its flat mouth. The atoms arrive isotropically and cross the cavity without collisions. At each wall impact an atom reacts with probability s or leaves with a cosine distribution. The state is steady.

Here q is the area of the missing cap divided by that of the full sphere. The flux ratio g = q/(q + s − q·s) is the impact flux per wall area divided by the incoming flux per mouth area. The fraction of entering atoms that react is s/(q + s − q·s). For a fixed incoming flux and a fixed volume removed per reacted atom, the wall recedes at a rate proportional to s·g.
-/

open Real

namespace ReactantFluxInASphericalEtch

/-- At s = 0, the derivative of the flux ratio with respect to the reaction probability s is −(1 − q)/q. -/
theorem flux_ratio_deriv_at_inert_wall (q : ℝ) (hq : 0 < q) (hne : q + 0 - q * 0 ≠ 0) :
    deriv (fun s ↦ q / (q + s - q * s)) 0 = (-(1 - q)) / q := by
  have hder : HasDerivAt (fun s ↦ q / (q + s - q * s)) _ 0 :=
    (hasDerivAt_const _ q).fun_div (((hasDerivAt_id' _).const_add q).fun_sub ((hasDerivAt_id' _).const_mul q)) (by positivity)
  rw [hder.deriv]
  grind

/-- At s = 1, the derivative of the flux ratio with respect to the reaction probability s is −q(1 − q). -/
theorem flux_ratio_deriv_at_fully_reactive_wall (q : ℝ) (hq : 0 < q) (hne : q + 1 - q * 1 ≠ 0) :
    deriv (fun s ↦ q / (q + s - q * s)) 1 = (-q) * (1 - q) := by
  have hder : HasDerivAt (fun s ↦ q / (q + s - q * s)) _ 1 :=
    (hasDerivAt_const _ q).fun_div (((hasDerivAt_id' _).const_add q).fun_sub ((hasDerivAt_id' _).const_mul q)) (by positivity)
  rw [hder.deriv]
  ring

/-- At q = 1, the derivative of the flux ratio with respect to the cap fraction q equals the reaction probability s. -/
theorem flux_ratio_deriv_at_shallow_dish_limit (s : ℝ) (hs : 0 < s) (hne : 1 + s - 1 * s ≠ 0) :
    deriv (fun q ↦ q / (q + s - q * s)) 1 = s := by
  have hder : HasDerivAt (fun q ↦ q / (q + s - q * s)) _ 1 :=
    (hasDerivAt_id' _).fun_div (((hasDerivAt_id' _).add_const s).fun_sub ((hasDerivAt_id' _).mul_const s)) (by positivity)
  rw [hder.deriv]
  ring

/-- The first-order approximation for small reaction probability, 1 − s(1 − q)/q, equals the exact flux ratio g times 1 − (s(1 − q)/q)². -/
theorem low_reactivity_approximation_eq_flux_ratio_mul (q s g : ℝ) (hq : 0 < q) (hs : 0 < s) (hne : q + s - q * s ≠ 0)
    (eg : g = q / (q + s - q * s)) :
    1 - s * (1 - q) / q = g * (1 - (s * (1 - q) / q) ^ 2) := by
  subst eg
  grind

/-- The small-mouth approximation with its first correction, (q/s)(1 − q(1 − s)/s), equals the exact flux ratio g times 1 − (q(1 − s)/s)². -/
theorem small_mouth_approximation_eq_flux_ratio_mul (q s g : ℝ) (hq : 0 < q) (hs : 0 < s) (hne : q + s - q * s ≠ 0)
    (eg : g = q / (q + s - q * s)) :
    q / s * (1 - q * (1 - s) / s) = g * (1 - (q * (1 - s) / s) ^ 2) := by
  subst eg
  field_simp
  ring

/-- The local exponent of the wall's recession rate with respect to the reaction probability s, at fixed q, equals the flux ratio g. -/
theorem recession_rate_exponent_in_reaction_probability (q s g : ℝ) (hq : 0 < q) (hs : 0 < s) (hne : q + s - q * s ≠ 0)
    (eg : g = q / (q + s - q * s)) :
    s * deriv (fun s ↦ log (s * (q / (q + s - q * s)))) s = g := by
  subst eg
  have hder : HasDerivAt (fun s ↦ log (s * (q / (q + s - q * s)))) _ s :=
    ((hasDerivAt_id' _).fun_mul ((hasDerivAt_const _ q).fun_div (((hasDerivAt_id' _).const_add q).fun_sub ((hasDerivAt_id' _).const_mul q)) hne)).log (by positivity)
  rw [hder.deriv]
  field_simp
  ring

/-- The local exponent of the wall's recession rate with respect to the cap fraction q, at fixed s, equals the fraction of entering atoms that react. -/
theorem recession_rate_exponent_in_cap_fraction (q s : ℝ) (hq : 0 < q) (hs : 0 < s) (hne : q + s - q * s ≠ 0) :
    q * deriv (fun q ↦ log (s * (q / (q + s - q * s)))) q = s / (q + s - q * s) := by
  have hder : HasDerivAt (fun q ↦ log (s * (q / (q + s - q * s)))) _ q :=
    (((hasDerivAt_id' _).fun_div (((hasDerivAt_id' _).add_const s).fun_sub ((hasDerivAt_id' _).mul_const s)) hne).const_mul s).log (by positivity)
  rw [hder.deriv]
  field_simp
  ring

end ReactantFluxInASphericalEtch
